import Mathlib

/-!
# Auger resonant Raman effect: Lorentzian factors in the emission rate and the line shape

Light excites a core-excited level, which decays into a sharp ionic level and an Auger electron. Direct photoemission is omitted, and the light coupling is treated to first order.

In the first theorem, v is the real, energy-independent Coulomb coupling between the core-excited level and the continuum, whose states are normalised per unit energy. There x is the photon energy minus the energy of the core-excited level, and π v² is the half width at half maximum of that level.

In the second theorem, the light has a Lorentzian band with the same half width at half maximum g as the core-excited level. The detuning dl is the band centre minus the energy of the core-excited level. Here x is the electron energy measured from the midpoint between the centres of the band factor and the core-level factor, and D is the quartic polynomial given in the premise eD.
-/

open Real

namespace AugerResonantRamanEffectLorentzianFactors

/-- The factor 2π v² / (x² + (π v²)²) of the emission rate equals 2π times a normalised Lorentzian in x with half width π v². -/
theorem emission_rate_factor_eq_two_pi_mul_lorentzian (v x : ℝ) (hv : 0 < v) (hne : x ^ 2 + (π * v ^ 2) ^ 2 ≠ 0) :
    2 * π * v ^ 2 / (x ^ 2 + (π * v ^ 2) ^ 2) = 2 * π * (π * v ^ 2 / π) / (x ^ 2 + (π * v ^ 2) ^ 2) := by
  field_simp

/-- For equal half widths g, the product of the denominators of the band Lorentzian and the core-level Lorentzian equals the quartic polynomial D in the electron energy x. -/
theorem product_of_equal_width_lorentzian_denominators_eq_quartic (g x dl D : ℝ) (hg : 0 < g)
    (eD : D = x ^ 4 + 2 * x ^ 2 * (g ^ 2 - dl ^ 2 / 4) + (g ^ 2 + dl ^ 2 / 4) ^ 2) :
    ((x - dl / 2) ^ 2 + g ^ 2) * ((x + dl / 2) ^ 2 + g ^ 2) = D := by
  subst eD
  ring

end AugerResonantRamanEffectLorentzianFactors
